import Mathlib

/-!
# Sensitivity of adsorption and rate constants to measured orders in copper growth

A copper β-diketonate precursor A and its free ligand L compete for identical surface sites. Both adsorb without dissociation, in equilibrium with ideal gases at pressures P_A and P_L, with adsorption constants K_A and K_L. Nothing else occupies sites. The slow step needs an adsorbed A beside an empty site, with sites filled at random, so the growth rate is G = k θ_A θ_v, where k is the rate constant, θ_A the coverage of A and θ_v the empty fraction.

The local order of G in P_A is x, and the local order in P_L is −z. In terms of these, K_A P_A = (1 − x)/(1 + x − z), K_L P_L = z/(1 + x − z) and k/G = 4/((1 − x)(1 + x − z)). A derivative with respect to the ligand order −z is minus the derivative with respect to z.
-/

open Real

namespace SensitivityOfAdsorptionAndRateConstants

/-- The derivative of ln(K_A P_A) with respect to the precursor order x, at fixed ligand order, is −1/(1 − x) − 1/(1 + x − z). -/
theorem deriv_log_precursor_adsorption_wrt_precursor_order (x z : ℝ) (hx : 0 < x) (hz : 0 < z) (hne : 1 + x - z ≠ 0) (hne1 : 1 - x ≠ 0) :
    deriv (fun x ↦ log ((1 - x) / (1 + x - z))) x = (-1) / (1 - x) - 1 / (1 + x - z) := by
  have hder : HasDerivAt (fun x ↦ log ((1 - x) / (1 + x - z))) _ x :=
    (((hasDerivAt_id' _).const_sub 1).fun_div (((hasDerivAt_id' _).const_add 1).sub_const z) hne).log (by positivity)
  rw [hder.deriv]
  field_simp

/-- The derivative of ln(K_L P_L) with respect to the precursor order x, at fixed ligand order, is −1/(1 + x − z). -/
theorem deriv_log_ligand_adsorption_wrt_precursor_order (x z : ℝ) (hx : 0 < x) (hz : 0 < z) (hne : 1 + x - z ≠ 0) :
    deriv (fun x ↦ log (z / (1 + x - z))) x = (-1) / (1 + x - z) := by
  have hder : HasDerivAt (fun x ↦ log (z / (1 + x - z))) _ x :=
    ((hasDerivAt_const _ z).fun_div (((hasDerivAt_id' _).const_add 1).sub_const z) hne).log (by positivity)
  rw [hder.deriv]
  field_simp
  ring

/-- The derivative of ln(K_L P_L) with respect to the ligand order −z, at fixed precursor order, is −1/z − 1/(1 + x − z). -/
theorem deriv_log_ligand_adsorption_wrt_ligand_order (x z : ℝ) (hx : 0 < x) (hz : 0 < z) (hne : 1 + x - z ≠ 0) :
    -deriv (fun z ↦ log (z / (1 + x - z))) z = (-1) / z - 1 / (1 + x - z) := by
  have hder : HasDerivAt (fun z ↦ log (z / (1 + x - z))) _ z :=
    ((hasDerivAt_id' _).fun_div ((hasDerivAt_id' _).const_sub (1 + x)) hne).log (by positivity)
  rw [hder.deriv]
  field_simp
  ring

/-- The derivative of ln(k/G) with respect to the precursor order x, at fixed ligand order, is 1/(1 − x) − 1/(1 + x − z). -/
theorem deriv_log_rate_constant_over_growth_rate_wrt_precursor_order (x z : ℝ) (hx : 0 < x) (hz : 0 < z) (hne : (1 - x) * (1 + x - z) ≠ 0) (hne1 : 1 - x ≠ 0)
    (hne2 : 1 + x - z ≠ 0) :
    deriv (fun x ↦ log (4 / ((1 - x) * (1 + x - z)))) x = 1 / (1 - x) - 1 / (1 + x - z) := by
  have hder : HasDerivAt (fun x ↦ log (4 / ((1 - x) * (1 + x - z)))) _ x :=
    ((hasDerivAt_const _ 4).fun_div (((hasDerivAt_id' _).const_sub 1).fun_mul (((hasDerivAt_id' _).const_add 1).sub_const z)) hne).log (by positivity)
  rw [hder.deriv]
  field_simp
  ring

/-- The derivative of ln(k/G) with respect to the ligand order −z, at fixed precursor order, is −1/(1 + x − z). -/
theorem deriv_log_rate_constant_over_growth_rate_wrt_ligand_order (x z : ℝ) (hx : 0 < x) (hz : 0 < z) (hne : (1 - x) * (1 + x - z) ≠ 0)
    (hne1 : 1 + x - z ≠ 0) :
    -deriv (fun z ↦ log (4 / ((1 - x) * (1 + x - z)))) z = (-1) / (1 + x - z) := by
  have hder : HasDerivAt (fun z ↦ log (4 / ((1 - x) * (1 + x - z)))) _ z :=
    ((hasDerivAt_const _ 4).fun_div (((hasDerivAt_id' _).const_sub (1 + x)).const_mul (1 - x)) hne).log (by positivity)
  rw [hder.deriv]
  grind

end SensitivityOfAdsorptionAndRateConstants
